import Mathlib

/-!
# Mean charge and near-Gaussian shape of a Saha charge distribution

In an ideal plasma in local thermodynamic equilibrium at temperature T (energy units), the fractions f(z) of ions with charge z obey the Saha equation ln(f(z+1)/f(z)) = −Φ(z)/T. Here Φ(z) is the ionisation energy minus T·ln(2G/(nₑΛ³)), with partition function ratio G, fixed density nₑ of nondegenerate electrons, and electron thermal wavelength Λ.

For three charge states m−1, m, m+1, with constant G and ionisation energies spaced by Δ, the weights are y·exp(−x), 1, y·exp(x). Here y = exp(−1/(2s²)), x = δ/s², s² = T/Δ, and m+δ is the centre of the Gaussian through these populations.

For smooth, increasing Φ vanishing at z*, P1 = dΦ/dz and P2 = d²Φ/dz² at z*, and u = z−z*−1/2. Expanding Φ to second order gives −T·ln f(z) = const + P1·u²/2 + P2·(u³/6−u/24).
-/

open Real

namespace MeanChargeAndNearGaussianShape

/-- For positive x and y, the derivative with respect to x of the logarithm of the three-state weight sum D = 1 + 2y·cosh x is 2y·sinh x / D, the expression for the mean charge minus m. -/
theorem deriv_log_three_state_weight_sum (x y : ℝ) (hx : 0 < x) (hy : 0 < y) :
    deriv (fun x ↦ log (1 + 2 * y * cosh x)) x = 2 * y * sinh x / (1 + 2 * y * cosh x) := by
  have hder : HasDerivAt (fun x ↦ log (1 + 2 * y * cosh x)) _ x :=
    (((hasDerivAt_id' _).cosh.const_mul (2 * y)).const_add 1).log (by positivity)
  rw [hder.deriv]
  ring

/-- For positive P1, P2 and u, the polynomial P1·u²/2 + P2·(u³/6 − u/24) changes over one charge step, from u to u + 1, by P1·(u + 1/2) + P2·(u + 1/2)²/2. This is the second-order expansion of Φ about z*, evaluated at z − z* = u + 1/2. -/
theorem cubic_step_difference_eq_second_order_expansion (P1 P2 u : ℝ) (hP1 : 0 < P1) (hP2 : 0 < P2) (hu : 0 < u) :
    P1 * (u + 1) ^ 2 / 2 + P2 * ((u + 1) ^ 3 / 6 - (u + 1) / 24) - (P1 * u ^ 2 / 2 + P2 * (u ^ 3 / 6 - u / 24)) = P1 * (u + 1 / 2) + P2 * (u + 1 / 2) ^ 2 / 2 := by
  ring

/-- For positive P1, P2 and u, the ratio of the cubic term P2·u³/6 to the quadratic term P1·u²/2 in the expansion of −T·ln f(z) is P2·u/(3·P1). -/
theorem ratio_of_cubic_to_quadratic_term (P1 P2 u : ℝ) (hP1 : 0 < P1) (hP2 : 0 < P2) (hu : 0 < u) :
    P2 * u ^ 3 / 6 / (P1 * u ^ 2 / 2) = P2 * u / (3 * P1) := by
  field_simp
  ring

end MeanChargeAndNearGaussianShape
